import Mathlib

/-!
# Error propagation for the splitting parameter and principal masses of a multidomain altermagnet

A d-wave altermagnet film has bands E = (ħ²/2m)(kx² + ky² ± 2η kx ky), |η| < 1, and stripe domains of two opposite Néel orientations. One orientation covers the area fraction q. The spin-splitter ratio x, the slope of transverse spin current against longitudinal charge current, equals (2q − 1)η, so η = x/(2q − 1). In the theorems, et is η.

The mass is inferred as m = πħ²D√(1 − η²), where D, the derivative of electron density with respect to Fermi energy, is measured independently of η. The errors of m and η are therefore correlated. The principal masses are m₁ = m/(1 + η) and m₂ = m/(1 − η). In first-order propagation, the standard uncertainty u(η) contributes three terms to each principal mass's relative variance: through m, through the denominator, and through their covariance. These terms are written in units of u(η)²/(1 − η²)².
-/

open Real

namespace ErrorPropagationForTheSplittingParameter

/-- For a fixed positive spin-splitter ratio x and a positive domain fraction q ≠ 1/2, the derivative of the inferred splitting parameter x/(2q − 1) with respect to q is −2x/(2q − 1)². -/
theorem deriv_splitting_parameter_wrt_domain_fraction (x q : ℝ) (hx : 0 < x) (hq : 0 < q) (hne : 2 * q - 1 ≠ 0) (hne1 : (2 * q - 1) ^ 2 ≠ 0) :
    deriv (fun q ↦ x / (2 * q - 1)) q = (-2) * x / (2 * q - 1) ^ 2 := by
  have hder : HasDerivAt (fun q ↦ x / (2 * q - 1)) _ q :=
    (hasDerivAt_const _ x).fun_div (((hasDerivAt_id' _).const_mul 2).sub_const 1) hne
  rw [hder.deriv]
  ring

/-- For η > 0, the coefficients of u(η)²/(1 − η²)² in the relative variance of m₁ add up to 1: η² from m, (1 − η)² from the denominator 1 + η, and +2η(1 − η) from the covariance. -/
theorem light_mass_variance_coefficients_sum_to_one (et : ℝ) (het : 0 < et) :
    et ^ 2 + (1 - et) ^ 2 + 2 * et * (1 - et) = 1 := by
  ring

/-- For η > 0, the coefficients of u(η)²/(1 − η²)² in the relative variance of m₂ add up to 1: η² from m, (1 + η)² from the denominator 1 − η, and −2η(1 + η) from the covariance. -/
theorem heavy_mass_variance_coefficients_sum_to_one (et : ℝ) (het : 0 < et) :
    et ^ 2 + (1 + et) ^ 2 - 2 * et * (1 + et) = 1 := by
  ring

end ErrorPropagationForTheSplittingParameter
